import Mathlib

/-!
# False synergy from leftover chlorine in atomic layer etching of silicon

In each cycle, a Cl₂ dose fills the silicon surface, a purge pumps the gas away, and argon ions then remove the held chlorine together with silicon. Some Cl₂ may remain during bombardment.

For the chlorine balance, x is the time since the ions were switched on, nz the amount held at x = 0 and kk the removal rate constant. The uptake rate per area is replaced by its upper bound bb, a constant: the sticking probability on a cleared surface times the Cl₂ flux at x = 0. Amounts held are Cl₂ molecules per area.

For the synergy, aA is the silicon etched through the dosed layer, xX the extra silicon etched because of the leftover gas, and cC the sum etched by the two control runs (no ions; no chlorine), all per area and cycle. The full cycle etches aA + xX + cC, and the synergy fraction is the share of this not due to cC.
-/

open Real

namespace FalseSynergyFromLeftoverChlorineIn

/-- If the held chlorine is nz·exp(−kk·x) + (bb/kk)·(1 − exp(−kk·x)), its time derivative equals the constant uptake rate bb minus kk times the amount held. -/
theorem deriv_held_chlorine_eq_constant_uptake_sub_removal (x kk bb nz : ℝ) (hx : 0 < x) (hkk : 0 < kk) (hbb : 0 < bb) (hnz : 0 < nz) :
    deriv (fun x ↦ nz * exp ((-kk) * x) + bb / kk * (1 - exp ((-kk) * x))) x = bb - kk * (nz * exp ((-kk) * x) + bb / kk * (1 - exp ((-kk) * x))) := by
  have hder : HasDerivAt (fun x ↦ nz * exp ((-kk) * x) + bb / kk * (1 - exp ((-kk) * x))) _ x :=
    (((hasDerivAt_id' _).const_mul (-kk)).exp.const_mul nz).fun_add ((((hasDerivAt_id' _).const_mul (-kk)).exp.const_sub 1).const_mul (bb / kk))
  rw [hder.deriv]
  field_simp
  ring

/-- The synergy fraction with leftover gas minus the fraction with a perfect purge equals cC·xX divided by the product of the amounts etched per full cycle in the two cases. -/
theorem synergy_fraction_sub_perfect_purge_fraction (aA xX cC : ℝ) (haA : 0 < aA) (hxX : 0 < xX) (hcC : 0 < cC) :
    (aA + xX) / (aA + xX + cC) - aA / (aA + cC) = cC * xX / ((aA + cC) * (aA + xX + cC)) := by
  field_simp
  ring

end FalseSynergyFromLeftoverChlorineIn
